import Mathlib

/-!
# LCAO energies and the gerade–ungerade splitting of H₂⁺

In H₂⁺, protons A and B are clamped at z = ∓x/2, respectively; the electron occupies a combination of two rigid hydrogen 1s orbitals (LCAO). Units are atomic. xi and eta are prolate spheroidal coordinates, zz is z, and ww is half the squared distance from the axis.

Closed forms are assumed for the overlap Sx, the Coulomb integral Jx and exchange integral Kx (both including the attraction's negative sign), and the gerade and ungerade energies Egx and Eux. Wgx and Wux are these energies measured from −1/2. fx is the damping function of Jx, Ecx the electrostatic energy of a proton and a rigid hydrogen atom, and Xx = Jx·Sx − Kx. Dlead is the leading large-x term of the splitting Eux − Egx, Dnext includes its first correction, and Tlead is the leading term of the round-trip hopping period.
-/

open Real

namespace LcaoEnergiesAndTheGeradeUngerade

/-- The Coulomb integral equals the point-charge attraction −1/x times the damping function fx = 1 − (1 + x)·exp(−2x). -/
theorem coulomb_integral_eq_damped_point_charge_attraction (x Jx fx : ℝ) (hx : 0 < x) (eJx : Jx = (-1) / x + (1 + 1 / x) * exp ((-2) * x))
    (efx : fx = 1 - (1 + x) * exp ((-2) * x)) :
    Jx = (-fx) / x := by
  subst efx eJx
  field_simp
  ring

/-- The proton repulsion 1/x and the Coulomb integral add up to the electrostatic energy Ecx = (1 + 1/x)·exp(−2x). -/
theorem proton_repulsion_add_coulomb_integral_eq_electrostatic_energy (x Ecx Jx : ℝ) (hx : 0 < x) (eEcx : Ecx = (1 + 1 / x) * exp ((-2) * x))
    (eJx : Jx = (-1) / x + (1 + 1 / x) * exp ((-2) * x)) :
    1 / x + Jx = Ecx := by
  subst eJx eEcx
  ring

/-- The LCAO interaction energy of the gerade state equals the electrostatic energy minus the exchange term Xx/(1 + Sx). -/
theorem gerade_interaction_energy_eq_electrostatic_sub_exchange (x Ecx Sx Jx Kx Egx Wgx Xx : ℝ) (hx : 0 < x) (eEcx : Ecx = (1 + 1 / x) * exp ((-2) * x))
    (eSx : Sx = exp (-x) * (1 + x + x ^ 2 / 3))
    (eJx : Jx = (-1) / x + (1 + 1 / x) * exp ((-2) * x)) (eKx : Kx = (-(1 + x)) * exp (-x))
    (eEgx : Egx = (-1) / 2 + 1 / x + (Jx + Kx) / (1 + Sx)) (eWgx : Wgx = Egx + 1 / 2)
    (eXx : Xx = Jx * Sx - Kx) :
    Wgx = Ecx - Xx / (1 + Sx) := by
  subst eXx eWgx eEgx eKx eJx eSx eEcx
  field_simp
  ring

/-- Provided the overlap differs from 1, the LCAO interaction energy of the ungerade state equals the electrostatic energy plus the exchange term Xx/(1 − Sx). -/
theorem ungerade_interaction_energy_eq_electrostatic_add_exchange (x Ecx Sx Jx Kx Eux Wux Xx : ℝ) (hx : 0 < x) (hne : 1 - Sx ≠ 0)
    (eEcx : Ecx = (1 + 1 / x) * exp ((-2) * x)) (eSx : Sx = exp (-x) * (1 + x + x ^ 2 / 3))
    (eJx : Jx = (-1) / x + (1 + 1 / x) * exp ((-2) * x)) (eKx : Kx = (-(1 + x)) * exp (-x))
    (eEux : Eux = (-1) / 2 + 1 / x + (Jx - Kx) / (1 - Sx)) (eWux : Wux = Eux + 1 / 2)
    (eXx : Xx = Jx * Sx - Kx) :
    Wux = Ecx + Xx / (1 - Sx) := by
  subst eXx eWux eEux eKx eJx eSx eEcx
  grind

/-- The numerator Xx = Jx·Sx − Kx of the exchange terms equals (2x/3 − 1/x)·exp(−x) plus the product of the electrostatic energy and the overlap. -/
theorem exchange_numerator_closed_form (x Ecx Sx Jx Kx Xx : ℝ) (hx : 0 < x) (eEcx : Ecx = (1 + 1 / x) * exp ((-2) * x))
    (eSx : Sx = exp (-x) * (1 + x + x ^ 2 / 3))
    (eJx : Jx = (-1) / x + (1 + 1 / x) * exp ((-2) * x)) (eKx : Kx = (-(1 + x)) * exp (-x))
    (eXx : Xx = Jx * Sx - Kx) :
    Xx = (2 * x / 3 - 1 / x) * exp (-x) + Ecx * Sx := by
  subst eXx eKx eJx eSx eEcx
  field_simp
  ring

/-- The corrected large-separation form of the splitting, (4x/3 − 2/x)·exp(−x), equals the leading term (4/3)·x·exp(−x) times 1 − 3/(2x²). -/
theorem corrected_splitting_eq_leading_term_mul_factor (x Dlead Dnext : ℝ) (hx : 0 < x) (eDlead : Dlead = 4 * x * exp (-x) / 3)
    (eDnext : Dnext = (4 * x / 3 - 2 / x) * exp (-x)) :
    Dnext = Dlead * (1 - 3 / (2 * x ^ 2)) := by
  subst eDnext eDlead
  field_simp
  ring

/-- The hopping period 2π/Dlead, computed from the leading term (4/3)·x·exp(−x) of the splitting, equals 3π·exp(x)/(2x). -/
theorem hopping_period_from_leading_splitting (x Dlead Tlead : ℝ) (hx : 0 < x) (eDlead : Dlead = 4 * x * exp (-x) / 3)
    (eTlead : Tlead = 3 * π * exp x / (2 * x)) :
    2 * π / Dlead = Tlead := by
  subst eTlead eDlead
  simp only [Real.exp_add, Real.exp_sub, Real.exp_neg]
  field_simp
  ring

end LcaoEnergiesAndTheGeradeUngerade
